import Mathlib

/-!
# Reversible film stress from atom exchange between surface and grain boundaries

An elastic film (thickness hq, biaxial modulus Mq, atomic volume om) has square columnar grains of width Lq, so boundary length per area is 2/Lq. Inserting Nq atoms per area into the boundaries changes the stress from si to σ = si − Mq·om·Nq/(2·hq), tension positive. Atoms enter unit boundary length at rate Gq·Δμ/th, where th = kT. The surface-minus-boundary chemical potential is Δμ = om·(σ − sr) + th·ln(Sq), with rest stress sr and adatom supersaturation Sq (1 without deposition flux). Steady growth has stress sr − Aq; t is time since the flux stopped or restarted. The time constant is τ = th·hq·Lq/(Mq·om²·Gq). Tq is temperature, and Gq ∝ exp(−eq1/Tq), eq1 being the exchange activation energy divided by Boltzmann's constant k. Sudden cooling as the flux stops adds thermal tension sq; tq is the time constant after cooling. All variables are assumed positive.
-/

open Real

namespace ReversibleFilmStressFromAtomExchange

/-- The derivative of the elastic energy per area, hq·σ²/Mq, with respect to the number Nq of inserted atoms per area is −om·σ. -/
theorem elastic_energy_derivative_wrt_inserted_atoms (om Mq hq si Nq : ℝ) (hom : 0 < om) (hMq : 0 < Mq) (hhq : 0 < hq) (hsi : 0 < si)
    (hNq : 0 < Nq) :
    deriv (fun Nq ↦ hq * (si - Mq * om * Nq / (2 * hq)) ^ 2 / Mq) Nq = (-om) * (si - Mq * om * Nq / (2 * hq)) := by
  have hder : HasDerivAt (fun Nq ↦ hq * (si - Mq * om * Nq / (2 * hq)) ^ 2 / Mq) _ Nq :=
    ((((((hasDerivAt_id' _).const_mul (Mq * om)).div_const (2 * hq)).const_sub si).fun_pow 2).const_mul hq).div_const Mq
  rw [hder.deriv]
  grind

/-- The stress σ(t) = sr − Aq·exp(−t/τ) satisfies the exchange equation dσ/dt = −(Mq·om/(2·hq))·(2·Gq/Lq)·Δμ/th with the flux off, where Δμ = om·(σ − sr). -/
theorem stress_after_flux_stop_solves_exchange_equation (t th om Mq hq Lq Gq sr Aq : ℝ) (ht : 0 < t) (hth : 0 < th) (hom : 0 < om) (hMq : 0 < Mq)
    (hhq : 0 < hq) (hLq : 0 < Lq) (hGq : 0 < Gq) (hsr : 0 < sr) (hAq : 0 < Aq) :
    deriv (fun t ↦ sr - Aq * exp ((-t) * Mq * om ^ 2 * Gq / (th * hq * Lq))) t = (-(Mq * om / (2 * hq))) * (2 * Gq / Lq) * ((-om) * sr + om * (sr - Aq * exp ((-t) * Mq * om ^ 2 * Gq / (th * hq * Lq)))) / th := by
  have hder : HasDerivAt (fun t ↦ sr - Aq * exp ((-t) * Mq * om ^ 2 * Gq / (th * hq * Lq))) _ t :=
    ((((((hasDerivAt_id' _).fun_neg.mul_const Mq).mul_const (om ^ 2)).mul_const Gq).div_const (th * hq * Lq)).exp.const_mul Aq).const_sub sr
  rw [hder.deriv]
  ring

/-- The stress σ(t) = sr − (th/om)·ln(Sq)·(1 − exp(−t/τ)) satisfies the exchange equation with the flux on, where Δμ = om·(σ − sr) + th·ln(Sq). The time constant τ is the same as with the flux off. -/
theorem stress_after_flux_restart_solves_exchange_equation (t th om Mq hq Lq Gq Sq sr : ℝ) (ht : 0 < t) (hth : 0 < th) (hom : 0 < om) (hMq : 0 < Mq)
    (hhq : 0 < hq) (hLq : 0 < Lq) (hGq : 0 < Gq) (hSq : 0 < Sq) (hsr : 0 < sr) :
    deriv (fun t ↦ sr - th / om * log Sq * (1 - exp ((-t) * Mq * om ^ 2 * Gq / (th * hq * Lq)))) t = (-(Mq * om / (2 * hq))) * (2 * Gq / Lq) * ((-om) * sr + th * log Sq + om * (sr - th / om * log Sq * (1 - exp ((-t) * Mq * om ^ 2 * Gq / (th * hq * Lq))))) / th := by
  have hder : HasDerivAt (fun t ↦ sr - th / om * log Sq * (1 - exp ((-t) * Mq * om ^ 2 * Gq / (th * hq * Lq)))) _ t :=
    (((((((hasDerivAt_id' _).fun_neg.mul_const Mq).mul_const (om ^ 2)).mul_const Gq).div_const (th * hq * Lq)).exp.const_sub 1).const_mul (th / om * log Sq)).const_sub sr
  rw [hder.deriv]
  field_simp
  ring

/-- The temperature-dependent factor Tq·exp(eq1/Tq) of the time constant has the logarithmic derivative 1 − eq1/Tq with respect to ln(Tq). -/
theorem time_constant_log_derivative_wrt_temperature (eq1 Tq : ℝ) (heq1 : 0 < eq1) (hTq : 0 < Tq) :
    Tq * deriv (fun Tq ↦ log (Tq * exp (eq1 / Tq))) Tq = 1 - eq1 / Tq := by
  have hder : HasDerivAt (fun Tq ↦ log (Tq * exp (eq1 / Tq))) _ Tq :=
    ((hasDerivAt_id' _).fun_mul ((hasDerivAt_const _ eq1).fun_div (hasDerivAt_id' _) (by positivity)).exp).log (by positivity)
  rw [hder.deriv]
  field_simp
  ring

/-- At t = 0, the stress after sudden cooling, sr − (Aq − sq)·exp(−t/tq), exceeds the steady growth stress sr − Aq by the thermal tension sq. -/
theorem initial_step_on_cooling_equals_thermal_stress (sr Aq sq tq : ℝ) (hsr : 0 < sr) (hAq : 0 < Aq) (hsq : 0 < sq) (htq : 0 < tq) :
    sr - (Aq - sq) * exp ((-0) / tq) - (sr - Aq) = sq := by
  norm_num

/-- The stress after sudden cooling, sr − (Aq − sq)·exp(−t/tq), changes with time at the rate (Aq − sq)·exp(−t/tq)/tq. -/
theorem stress_rate_after_cooling (t sr Aq sq tq : ℝ) (ht : 0 < t) (hsr : 0 < sr) (hAq : 0 < Aq) (hsq : 0 < sq)
    (htq : 0 < tq) :
    deriv (fun t ↦ sr - (Aq - sq) * exp ((-t) / tq)) t = (Aq - sq) * exp ((-t) / tq) / tq := by
  have hder : HasDerivAt (fun t ↦ sr - (Aq - sq) * exp ((-t) / tq)) _ t :=
    (((hasDerivAt_id' _).fun_neg.div_const tq).exp.const_mul (Aq - sq)).const_sub sr
  rw [hder.deriv]
  ring

end ReversibleFilmStressFromAtomExchange
